import Mathlib

/-!
# Potential drop and mean charge depth in a silicon nanosheet with two electron sheets in each half

A silicon nanosheet lies between two identical gate stacks at equal bias. In each half, the electrons occupy two thin sheets at depths a and b from the nearer silicon surface, with b the deeper one. The other half is the mirror image, so the field vanishes at the mid-plane. The silicon holds no other charge.

The magnitude of the electron charge per area in one half is q, and eps is the permittivity of silicon. By Gauss's law the field is q/eps between the surface and a, and w·q/eps between a and b, where w is the fraction of the charge in the deeper sheet.

Where the charge varies, w is this fraction at a reference value q0 of q, and p is the fraction of the charge added beyond q0 that enters the deeper sheet. The deeper sheet then holds w·q0 + p·(q − q0) per area.
-/

open Real

namespace PotentialDropAndMeanChargeDepth

/-- The sum of field times distance over the two regions with nonzero field equals the charge per area times the mean depth (1 − w)·a + w·b of the charge, divided by the permittivity. -/
theorem potential_drop_eq_charge_mul_mean_depth_div_permittivity (q a b w eps : ℝ) (hq : 0 < q) (ha : 0 < a) (hb : 0 < b) (hw : 0 < w) (heps : 0 < eps) :
    q * a / eps + w * q * (b - a) / eps = q * ((1 - w) * a + w * b) / eps := by
  ring

/-- The derivative of the potential drop from surface to mid-plane with respect to the charge per area q is (a + p·(b − a))/eps, when a fixed fraction p of the added charge enters the deeper sheet. -/
theorem deriv_potential_drop_with_respect_to_charge (q q0 a b w p eps : ℝ) (hq : 0 < q) (hq0 : 0 < q0) (ha : 0 < a) (hb : 0 < b) (hw : 0 < w)
    (hp : 0 < p) (heps : 0 < eps) :
    deriv (fun q ↦ ((q - (w * q0 + p * (q - q0))) * a + (w * q0 + p * (q - q0)) * b) / eps) q = (a + p * (b - a)) / eps := by
  have hder : HasDerivAt (fun q ↦ ((q - (w * q0 + p * (q - q0))) * a + (w * q0 + p * (q - q0)) * b) / eps) _ q :=
    ((((hasDerivAt_id' _).fun_sub ((((hasDerivAt_id' _).sub_const q0).const_mul p).const_add (w * q0))).mul_const a).fun_add (((((hasDerivAt_id' _).sub_const q0).const_mul p).const_add (w * q0)).mul_const b)).div_const eps
  rw [hder.deriv]
  ring

/-- The charge per area q times the derivative of the mean depth with respect to q equals the distance b − a times the difference between p and the fraction of the charge that the deeper sheet holds at q. -/
theorem charge_mul_deriv_mean_depth (q q0 a b w p : ℝ) (hq : 0 < q) (hq0 : 0 < q0) (ha : 0 < a) (hb : 0 < b) (hw : 0 < w)
    (hp : 0 < p) :
    q * deriv (fun q ↦ a + (b - a) * (w * q0 + p * (q - q0)) / q) q = (p - (w * q0 + p * (q - q0)) / q) * (b - a) := by
  have hder : HasDerivAt (fun q ↦ a + (b - a) * (w * q0 + p * (q - q0)) / q) _ q :=
    ((((((hasDerivAt_id' _).sub_const q0).const_mul p).const_add (w * q0)).const_mul (b - a)).fun_div (hasDerivAt_id' _) (by positivity)).const_add a
  rw [hder.deriv]
  field_simp

end PotentialDropAndMeanChargeDepth
